import Mathlib

/-!
# Precursor uptake on hydroxylated surfaces in atomic layer deposition

Two hydroxylated surfaces of different acidity, initially free of precursor, receive the same exposure of an atomic layer deposition precursor. Each bound molecule irreversibly consumes one hydroxyl, and the hydroxyls of one surface are equivalent and independent. In a variant with crowding, bound molecules block neighbouring hydroxyls, and the uptake rate falls linearly to zero as the surface reaches its capacity.

Ph is the exposure (incident molecules per unit area). For one surface, sa is the initial number of reactive hydroxyls per unit area, ka is the reaction cross section of a hydroxyl, and nn is the capacity under crowding (maximum bound molecules per unit area). The uptake N is the number of bound molecules per unit area, and the coverage is N/sa. The symbol y is the cross section of the less acidic surface times the exposure. Derivatives are with respect to Ph.
-/

open Real

namespace PrecursorUptakeOnHydroxylatedSurfacesIn

/-- The uptake N = sa·(1 − exp(−ka·Ph)) satisfies dN/dPh = ka·(sa − N): its derivative with respect to exposure is the cross section times the density of unreacted hydroxyls. -/
theorem uptake_satisfies_independent_site_rate_law (sa ka Ph : ℝ) (hsa : 0 < sa) (hka : 0 < ka) (hPh : 0 < Ph) :
    deriv (fun Ph ↦ sa * (1 - exp ((-ka) * Ph))) Ph = ka * (sa - sa * (1 - exp ((-ka) * Ph))) := by
  have hder : HasDerivAt (fun Ph ↦ sa * (1 - exp ((-ka) * Ph))) _ Ph :=
    (((hasDerivAt_id' _).const_mul (-ka)).exp.const_sub 1).const_mul sa
  rw [hder.deriv]
  ring

/-- For y > 0, the reciprocal of the coverage 1 − exp(−y) of the less acidic surface exceeds 1 by exactly 1/(exp(y) − 1). -/
theorem reciprocal_coverage_minus_one (y : ℝ) (hy : 0 < y) (hne : 1 - exp (-y) ≠ 0) (hne1 : exp y - 1 ≠ 0) :
    1 / (1 - exp (-y)) - 1 = 1 / (exp y - 1) := by
  simp only [Real.exp_add, Real.exp_sub, Real.exp_neg]
  field_simp
  ring

/-- The uptake N = nn·(1 − exp(−sa·ka·Ph/nn)) of a surface with capacity nn satisfies the rate law with linear blocking, dN/dPh = sa·ka·(1 − N/nn). -/
theorem crowded_uptake_satisfies_linear_blocking_rate_law (sa ka Ph nn : ℝ) (hsa : 0 < sa) (hka : 0 < ka) (hPh : 0 < Ph) (hnn : 0 < nn) :
    deriv (fun Ph ↦ nn * (1 - exp ((-sa) * ka * Ph / nn))) Ph = sa * ka * (1 - nn * (1 - exp ((-sa) * ka * Ph / nn)) / nn) := by
  have hder : HasDerivAt (fun Ph ↦ nn * (1 - exp ((-sa) * ka * Ph / nn))) _ Ph :=
    ((((hasDerivAt_id' _).const_mul ((-sa) * ka)).div_const nn).exp.const_sub 1).const_mul nn
  rw [hder.deriv]
  field_simp
  ring

end PrecursorUptakeOnHydroxylatedSurfacesIn
